import Mathlib

/-!
# Brownstein–Tarr relaxation in a spherical pore: wall condition, mode weights and mean times

Initially uniform magnetization diffuses with coefficient D in a spherical pore of radius a and relaxes at the wall with relaxivity ρ. With bulk relaxation factored out, the scaled magnetization m depends on xi = r/a and s = Dt/a². The wall condition is ∂m/∂xi = −b·m at xi = 1, where b = ρa/D.

Modes have radial profile sin(x·xi)/xi, with dimensionless wavenumber x and surface relaxation rate Dx²/a²; bx = 1 − x·cot(x) is the value of b belonging to x. The symbol ys is the slowest mode's small-b series for x², truncated after b³, and q is the square root of the Laplace variable conjugate to s.

Taken as given are this series, the mode weights 6b²/(x²[x²+b(b−1)]), the weighted mean surface rate 3b (in units D/a²) and the weighted mean surface time 1/(3b)+1/15 (in units a²/D).
-/

open Real

namespace BrownsteinTarrRelaxationInASpherical

/-- For x > 0 with sin x ≠ 0, minus the slope of the profile sin(x·xi)/xi at the wall, divided by its wall value sin x, equals bx = 1 − x cot x. The profile thus satisfies the wall condition with b = bx. -/
theorem mode_log_derivative_at_wall (x bx : ℝ) (hx : 0 < x) (hne : sin x ≠ 0) (ebx : bx = 1 - x * cos x / sin x) :
    (-deriv (fun xi ↦ sin (x * xi) / xi) 1) / sin x = bx := by
  subst ebx
  have hder : HasDerivAt (fun xi ↦ sin (x * xi) / xi) _ 1 :=
    ((hasDerivAt_id' _).const_mul x).sin.fun_div (hasDerivAt_id' _) (by positivity)
  rw [hder.deriv]
  field_simp
  ring

/-- With x² replaced by the truncated series ys = 3b(1 − b/5 + 4b²/175), the bracket x² + b(b − 1) in the denominator of the slowest mode's weight equals 2b(1 + b/5 + 6b²/175). -/
theorem weight_bracket_for_truncated_small_b_series (b ys : ℝ) (hb : 0 < b) (eys : ys = 3 * b * (1 - b / 5 + 4 * b ^ 2 / 175)) :
    ys + b * (b - 1) = 2 * b * (1 + b / 5 + 6 * b ^ 2 / 175) := by
  subst eys
  ring

/-- For x > 0 with sin x ≠ 0, the derivative of bx = 1 − x cot x with respect to the wavenumber x is [x² + bx(bx − 1)]/x. -/
theorem derivative_of_wall_parameter_by_wavenumber (x bx : ℝ) (hx : 0 < x) (hne : sin x ≠ 0) (ebx : bx = 1 - x * cos x / sin x) :
    deriv (fun x ↦ 1 - x * cos x / sin x) x = (x ^ 2 + bx * (bx - 1)) / x := by
  subst ebx
  have hder : HasDerivAt (fun x ↦ 1 - x * cos x / sin x) _ x :=
    (((hasDerivAt_id' _).fun_mul (hasDerivAt_id' _).cos).fun_div (hasDerivAt_id' _).sin hne).const_sub 1
  rw [hder.deriv]
  field_simp
  ring

/-- For positive b and q and a nonzero denominator, the Laplace-domain profile [1 − b·sinh(q·xi)/((b + q coth q − 1)·xi·sinh q)]/q² satisfies the wall condition: its derivative with respect to xi at xi = 1 is −b times its value there. -/
theorem laplace_profile_satisfies_wall_condition (b q : ℝ) (hb : 0 < b) (hq : 0 < q)
    (hne : (b + (q * cosh q / sinh q - 1)) * 1 * sinh q ≠ 0) :
    deriv (fun xi ↦ (1 - b * sinh (q * xi) / ((b + (q * cosh q / sinh q - 1)) * xi * sinh q)) / q ^ 2) 1 = (-b) * ((1 - b * sinh (q * 1) / ((b + (q * cosh q / sinh q - 1)) * 1 * sinh q)) / q ^ 2) := by
  have hder : HasDerivAt (fun xi ↦ (1 - b * sinh (q * xi) / ((b + (q * cosh q / sinh q - 1)) * xi * sinh q)) / q ^ 2) _ 1 :=
    (((((hasDerivAt_id' _).const_mul q).sinh.const_mul b).fun_div (((hasDerivAt_id' _).const_mul (b + (q * cosh q / sinh q - 1))).mul_const (sinh q)) (by positivity)).const_sub 1).div_const (q ^ 2)
  rw [hder.deriv]
  grind

/-- For b > 0, the product of the scaled mean surface rate 3b and the scaled mean surface time 1/(3b) + 1/15 is 1 + b/5. -/
theorem product_of_mean_surface_rate_and_mean_surface_time (b : ℝ) (hb : 0 < b) :
    3 * b * (1 / (3 * b) + 1 / 15) = 1 + b / 5 := by
  field_simp
  ring

end BrownsteinTarrRelaxationInASpherical
